import Mathlib

/-!
# Velocity at the substrate beneath a levelling liquid film

A Newtonian, incompressible liquid film lies on a flat, rigid, impermeable substrate at z = 0. Its surface, at height hf + am·cos(q·x), levels under uniform surface tension. Inertia and body forces are neglected, the gas exerts uniform pressure and no shear stress, and the flow is taken to first order in the small ripple amplitude.

Here x is the position along the substrate, z the distance from it, q the wavenumber of the ripple, hf the mean film thickness, sg the surface tension, vis the viscosity and am the ripple amplitude from mean level to crest. The stream function is f(z)·sin(q·x), where f(z) is the long expression in the theorems, written out at z = 0 in the second. The velocity is f′(z)·sin(q·x) along the substrate and −q·f(z)·cos(q·x) away from it.
-/

open Real

namespace VelocityAtTheSubstrateBeneathA

/-- For the given stream function, the velocity component along the substrate is zero at z = 0. -/
theorem tangential_velocity_eq_zero_at_substrate (x q hf sg vis am : ℝ) (hx : 0 < x) (hq : 0 < q) (hhf : 0 < hf) (hsg : 0 < sg)
    (hvis : 0 < vis) (ham : 0 < am) :
    deriv (fun z ↦ sg * am / (2 * vis * ((cosh (q * hf)) ^ 2 + (q * hf) ^ 2)) * ((cosh (q * hf) + q * hf * sinh (q * hf)) * (sinh (q * z) - q * z * cosh (q * z)) + q * hf * cosh (q * hf) * q * z * sinh (q * z))) 0 * sin (q * x) = 0 := by
  have hder : HasDerivAt (fun z ↦ sg * am / (2 * vis * ((cosh (q * hf)) ^ 2 + (q * hf) ^ 2)) * ((cosh (q * hf) + q * hf * sinh (q * hf)) * (sinh (q * z) - q * z * cosh (q * z)) + q * hf * cosh (q * hf) * q * z * sinh (q * z))) _ 0 :=
    (((((hasDerivAt_id' _).const_mul q).sinh.fun_sub (((hasDerivAt_id' _).const_mul q).fun_mul ((hasDerivAt_id' _).const_mul q).cosh)).const_mul (cosh (q * hf) + q * hf * sinh (q * hf))).fun_add (((hasDerivAt_id' _).const_mul (q * hf * cosh (q * hf) * q)).fun_mul ((hasDerivAt_id' _).const_mul q).sinh)).const_mul (sg * am / (2 * vis * ((cosh (q * hf)) ^ 2 + (q * hf) ^ 2)))
  rw [hder.deriv]
  norm_num

/-- For the given stream function, the velocity component perpendicular to the substrate is zero at z = 0. -/
theorem normal_velocity_eq_zero_at_substrate (x q hf sg vis am : ℝ) (hx : 0 < x) (hq : 0 < q) (hhf : 0 < hf) (hsg : 0 < sg)
    (hvis : 0 < vis) (ham : 0 < am) :
    (-q) * (sg * am / (2 * vis * ((cosh (q * hf)) ^ 2 + (q * hf) ^ 2)) * ((cosh (q * hf) + q * hf * sinh (q * hf)) * (sinh (q * 0) - q * 0 * cosh (q * 0)) + q * hf * cosh (q * hf) * q * 0 * sinh (q * 0))) * cos (q * x) = 0 := by
  norm_num

end VelocityAtTheSubstrateBeneathA
